# Slater determinants of independent orbitals are proportional exactly when the orbital spans agree

Let a and b be two linearly independent families of N complex orbitals on a set X. Their Slater determinants are nonzero scalar multiples of each other if and only if a and b span the same space. If X is finite and both families are orthonormal, the same equivalence holds with a factor of modulus 1.

For a single-determinant state, as in Hartree-Fock theory, this means that the occupied space fixes the state up to a phase, so occupied orbitals may be rotated among themselves, for example from canonical to localised ones. The result concerns the space belonging to a given determinant; it does not say that the Hartree-Fock energy has a unique minimiser.

## Orbitals, determinants and one-electron functions

A point of X may stand for a position together with a spin, or for the index of an orthonormal basis function; in the second case an orbital is its coefficient vector. Functions are compared point by point, and X may be infinite until orthonormality enters.

In Lean 4 with Mathlib:

```lean
import Mathlib

open Matrix

namespace OccupiedSpace

noncomputable section

variable {N : ℕ} {X : Type*}
```

For orbitals a_i and electron coordinates x_j, with i and j running from 0 to N−1, form the matrix A_ij = a_i(x_j) and its determinant

D_a(x) = det A.

```lean
/-- The matrix of values of the orbitals `a i` at the electron positions `x j`. -/
def orbitalMatrix (a : Fin N → X → ℂ) (x : Fin N → X) : Matrix (Fin N) (Fin N) ℂ :=
  Matrix.of fun i j => a i (x j)
```

The usual prefactor 1/√(N!) is left out. It is common to both determinants and does not affect their ratio.

```lean
/-- The unnormalised Slater determinant of the orbitals `a`, as a function of `N` positions. -/
def slater (a : Fin N → X → ℂ) (x : Fin N → X) : ℂ := (orbitalMatrix a x).det
```

Write x[k→y] for the configuration x with electron k moved to y. Any N-electron function Ψ then gives one-electron functions y ↦ Ψ(x[k→y]), and their span over all x and k is the one-electron space of Ψ. No antisymmetry is required of Ψ.

```lean
/-- The span of all one-electron functions obtained from an `N`-electron function by
letting one electron move while the others stay fixed. -/
def oneElectronSpace (Ψ : (Fin N → X) → ℂ) : Submodule ℂ (X → ℂ) :=
  Submodule.span ℂ {g | ∃ x k, g = fun y => Ψ (Function.update x k y)}
```

## Mixing the orbitals

If b_i = ∑_j U_ij a_j, the matrix of values of b is UA, and hence

D_b(x) = det(UA) = det U · D_a(x).

```lean
/-- Mixing the orbitals with a matrix `U` multiplies the Slater determinant by `det U`. -/
theorem slater_mix (U : Matrix (Fin N) (Fin N) ℂ) (a : Fin N → X → ℂ) (x : Fin N → X) :
    slater (fun i y => ∑ j, U i j * a j y) x = U.det * slater a x := by
  unfold slater
  rw [← Matrix.det_mul]
  refine congrArg Matrix.det ?_
  ext i j
  simp [orbitalMatrix, Matrix.mul_apply]
```

## Recovering an orbital from the determinant

Moving electron k to y replaces column k of A by the vector with entries a_i(y). This is the determinant in the numerator of Cramer's rule.

```lean
/-- Moving electron `k` to the point `y` replaces one column of the determinant, as in
Cramer's rule. -/
theorem slater_update (a : Fin N → X → ℂ) (x : Fin N → X) (k : Fin N) (y : X) :
    slater a (Function.update x k y)
      = Matrix.cramer (orbitalMatrix a x) (fun i => a i y) k := by
  rw [Matrix.cramer_apply]
  unfold slater
  refine congrArg Matrix.det ?_
  ext i j
  by_cases h : j = k <;>
    simp [orbitalMatrix, Function.update_apply, h]
```

Cramer's rule in the form A · cramer(A, v) = det A · v, with v_i = a_i(y), reads

∑_k a_i(x_k) D_a(x[k→y]) = D_a(x) a_i(y).

It holds even where D_a(x) = 0, but it yields the orbital only where D_a(x) ≠ 0.

```lean
/-- Each orbital, times the determinant at `x`, is a combination of the determinants in
which one electron has been moved from `x` to `y`. -/
theorem slater_reproduce (a : Fin N → X → ℂ) (x : Fin N → X) (i : Fin N) (y : X) :
    ∑ k, a i (x k) * slater a (Function.update x k y) = slater a x * a i y := by
  have h := congrFun (Matrix.mulVec_cramer (orbitalMatrix a x) (fun i => a i y)) i
  simp only [slater_update]
  exact h
```

Such a configuration exists for independent orbitals. Consider the value vectors (a_0(y), …, a_{N−1}(y)), one for each y. If they did not span ℂ^N, some nonzero linear functional with coefficients f_i would vanish on all of them:

∑_i f_i a_i(y) = 0 for every y.

This is a linear relation among the orbitals, so every f_i = 0, a contradiction.

```lean
/-- For independent orbitals, the vectors of orbital values at the points of space span
all of `ℂ^N`. -/
theorem values_span_top {a : Fin N → X → ℂ} (ha : LinearIndependent ℂ a) :
    Submodule.span ℂ (Set.range fun (y : X) (i : Fin N) => a i y) = ⊤ := by
  by_contra hne
  -- a functional that kills all value vectors is a linear relation among the orbitals
  obtain ⟨f, hf, hle⟩ := Submodule.exists_le_ker_of_lt_top _ (lt_top_iff_ne_top.mpr hne)
  have hz : ∑ i, f (fun j => if i = j then 1 else 0) • a i = 0 := by
    funext y
    have h : f (fun i => a i y) = 0 := hle (Submodule.subset_span ⟨y, rfl⟩)
    rw [LinearMap.pi_apply_eq_sum_univ f] at h
    simp only [Finset.sum_apply, Pi.smul_apply, smul_eq_mul, Pi.zero_apply]
    refine Eq.trans ?_ h
    exact Finset.sum_congr rfl fun i _ => mul_comm _ _
  have hc : ∀ i, f (fun j => if i = j then 1 else 0) = 0 :=
    Fintype.linearIndependent_iff.mp ha _ hz
  apply hf
  refine LinearMap.ext fun v => ?_
  rw [LinearMap.pi_apply_eq_sum_univ f v]
  exact Finset.sum_eq_zero fun i _ => by rw [hc i, smul_zero]
```

## The one-electron space is the occupied space

Expanding along column k gives

D_a(x[k→y]) = ∑_i adj(A)_ki a_i(y),

so every one-electron function of D_a lies in the span of the orbitals.

For the other inclusion, select a basis of ℂ^N from the value vectors and take the N points they belong to. The columns of A are then independent and D_a(x) ≠ 0. Dividing the identity from Cramer's rule by D_a(x) gives

a_i(y) = ∑_k [a_i(x_k) / D_a(x)] D_a(x[k→y]).

In the proof, `B.indexEquiv` numbers the basis vectors by `Fin N` and `choose` picks the points.

```lean
/-- The one-electron space of a Slater determinant of independent orbitals is the span of
these orbitals. -/
theorem oneElectronSpace_slater {a : Fin N → X → ℂ} (ha : LinearIndependent ℂ a) :
    oneElectronSpace (slater a) = Submodule.span ℂ (Set.range a) := by
  apply le_antisymm
  · rw [oneElectronSpace, Submodule.span_le]
    rintro _ ⟨x, k, rfl⟩
    have h : (fun y => slater a (Function.update x k y))
        = ∑ i, (orbitalMatrix a x).adjugate k i • a i := by
      funext y
      rw [slater_update, Matrix.cramer_eq_adjugate_mulVec]
      simp [Matrix.mulVec, dotProduct]
    rw [SetLike.mem_coe, h]
    exact Submodule.sum_mem _ fun i _ =>
      Submodule.smul_mem _ _ (Submodule.subset_span ⟨i, rfl⟩)
  · -- choose N points whose value vectors form a basis
    obtain ⟨s, hs, hspan, hli⟩ :=
      exists_linearIndependent ℂ (Set.range fun (y : X) (i : Fin N) => a i y)
    rw [values_span_top ha] at hspan
    let B := Module.Basis.mk hli (by rw [Subtype.range_coe]; exact hspan.ge)
    let e : s ≃ Fin N := B.indexEquiv (Pi.basisFun ℂ (Fin N))
    choose x hx using fun j : Fin N => hs (e.symm j).2
    have hdet : slater a x ≠ 0 := by
      have hrow : LinearIndependent ℂ (orbitalMatrix a x)ᵀ.row := by
        have heq : (orbitalMatrix a x)ᵀ.row
            = (fun v : s => (v : Fin N → ℂ)) ∘ e.symm := funext fun j => hx j
        rw [heq]
        exact hli.comp e.symm e.symm.injective
      have hu := Matrix.linearIndependent_rows_iff_isUnit.mp hrow
      rw [Matrix.isUnit_iff_isUnit_det, Matrix.det_transpose] at hu
      exact hu.ne_zero
    rw [Submodule.span_le]
    rintro _ ⟨i, rfl⟩
    -- solve the reproducing identity for the orbital
    have h : a i = ∑ k, ((slater a x)⁻¹ * a i (x k)) •
        (fun y => slater a (Function.update x k y)) := by
      funext y
      simp only [Finset.sum_apply, Pi.smul_apply, smul_eq_mul, mul_assoc, ← Finset.mul_sum]
      rw [slater_reproduce a x i y, inv_mul_cancel_left₀ hdet]
    rw [SetLike.mem_coe, h]
    exact Submodule.sum_mem _ fun k _ =>
      Submodule.smul_mem _ _ (Submodule.subset_span ⟨x, k, rfl⟩)
```

## Proportional determinants and equal spans

If Φ = cΨ, each one-electron function of Φ is c times one of Ψ, so the one-electron space of Φ is contained in that of Ψ.

```lean
/-- A multiple of an `N`-electron function has no larger one-electron space. -/
theorem oneElectronSpace_le {Φ Ψ : (Fin N → X) → ℂ} (c : ℂ) (h : ∀ x, Φ x = c * Ψ x) :
    oneElectronSpace Φ ≤ oneElectronSpace Ψ := by
  rw [oneElectronSpace, Submodule.span_le]
  rintro _ ⟨x, k, rfl⟩
  have hg : (fun y => Φ (Function.update x k y))
      = c • (fun y => Ψ (Function.update x k y)) := funext fun y => h _
  rw [SetLike.mem_coe, hg]
  exact Submodule.smul_mem _ _ (Submodule.subset_span ⟨x, k, rfl⟩)
```

Conversely, if the spans are equal, each b_i is a combination of the a_j. The coefficients form a matrix U, and D_b = det U · D_a.

```lean
/-- Orbitals with the same span as `a` arise from `a` by a mixing matrix `U`, and their
Slater determinant is `det U` times that of `a`. -/
theorem exists_mixing {a b : Fin N → X → ℂ}
    (h : Submodule.span ℂ (Set.range a) = Submodule.span ℂ (Set.range b)) :
    ∃ U : Matrix (Fin N) (Fin N) ℂ, (∀ i y, b i y = ∑ j, U i j * a j y) ∧
      ∀ x, slater b x = U.det * slater a x := by
  have hm : ∀ i, ∃ c : Fin N → ℂ, ∑ j, c j • a j = b i := fun i => by
    rw [← Submodule.mem_span_range_iff_exists_fun, h]
    exact Submodule.subset_span ⟨i, rfl⟩
  choose U hU using hm
  have hb : ∀ i y, b i y = ∑ j, U i j * a j y := fun i y => by
    rw [← hU i]
    simp only [Finset.sum_apply, Pi.smul_apply, smul_eq_mul]
  refine ⟨Matrix.of U, hb, fun x => ?_⟩
  rw [← slater_mix]
  exact congrArg (fun f => slater f x) (funext fun i => funext fun y => hb i y)
```

Both directions now follow. If D_b = c D_a with c ≠ 0, the inclusion applied with c and with c⁻¹ makes the one-electron spaces equal, and these are the two spans. If the spans are equal, take c = det U. Were det U = 0, some nonzero v would satisfy ∑_i v_i U_ij = 0 for all j, giving ∑_i v_i b_i = 0 and contradicting the independence of b.

```lean
/-- The Slater determinants of two independent orbital families are nonzero multiples of each other
exactly when the families have the same span. -/
theorem slater_proportional_iff {a b : Fin N → X → ℂ}
    (ha : LinearIndependent ℂ a) (hb : LinearIndependent ℂ b) :
    (∃ c : ℂ, c ≠ 0 ∧ ∀ x, slater b x = c * slater a x) ↔
      Submodule.span ℂ (Set.range a) = Submodule.span ℂ (Set.range b) := by
  constructor
  · rintro ⟨c, hc, h⟩
    rw [← oneElectronSpace_slater ha, ← oneElectronSpace_slater hb]
    exact le_antisymm
      (oneElectronSpace_le c⁻¹ fun x => by rw [h x, inv_mul_cancel_left₀ hc])
      (oneElectronSpace_le c h)
  · intro h
    obtain ⟨U, hU, hdet⟩ := exists_mixing h
    refine ⟨U.det, fun h0 => ?_, hdet⟩
    -- a singular mixing matrix would make the orbitals b dependent
    obtain ⟨v, hv, hvU⟩ := Matrix.exists_vecMul_eq_zero_iff.mpr h0
    have hj : ∀ j, ∑ i, v i * U i j = 0 := fun j => congrFun hvU j
    refine hv (funext fun i => Fintype.linearIndependent_iff.mp hb v ?_ i)
    funext y
    simp only [Finset.sum_apply, Pi.smul_apply, smul_eq_mul, Pi.zero_apply, hU,
      Finset.mul_sum]
    rw [Finset.sum_comm]
    refine Finset.sum_eq_zero fun j _ => ?_
    simp only [← mul_assoc]
    rw [← Finset.sum_mul, hj, zero_mul]
```

## Orthonormal orbitals differ by a phase

On a finite X, orthonormality is taken with the unweighted sum

∑_y a_i(y)* a_j(y) = δ_ij.

On a grid with positive quadrature weights, the condition is applied to the orbitals multiplied by the square roots of the weights.

```lean
/-- Orthonormality of orbitals on a finite set of points. -/
def OrthonormalOrbitals [Fintype X] (a : Fin N → X → ℂ) : Prop :=
  ∀ i j, ∑ y, star (a i y) * a j y = if i = j then 1 else 0
```

Now let F and G be the N × |X| matrices whose rows are the orbitals a_i and b_i. Orthonormality says FF† = GG† = 1. It implies independence: if a row vector v of coefficients satisfies vF = 0, then v = vFF† = 0, and likewise for G. With equal spans G = UF, and therefore

1 = GG† = U FF† U† = UU†, so |det U|² = 1.

The reverse direction is the previous theorem, because a factor of modulus 1 is nonzero.

```lean
/-- On a finite set of points, two orthonormal orbital families have Slater determinants that differ
by a phase factor exactly when they have the same span. -/
theorem slater_phase_iff [Fintype X] {a b : Fin N → X → ℂ}
    (ha : OrthonormalOrbitals a) (hb : OrthonormalOrbitals b) :
    (∃ c : ℂ, ‖c‖ = 1 ∧ ∀ x, slater b x = c * slater a x) ↔
      Submodule.span ℂ (Set.range a) = Submodule.span ℂ (Set.range b) := by
  have gram : ∀ {f : Fin N → X → ℂ}, OrthonormalOrbitals f →
      Matrix.of f * (Matrix.of f)ᴴ = 1 := by
    intro f h
    ext i j
    have e : ∑ y, Matrix.of f i y * (Matrix.of f)ᴴ y j = ∑ y, star (f j y) * f i y :=
      Finset.sum_congr rfl fun y _ => mul_comm _ _
    rw [Matrix.mul_apply, e, h j i, Matrix.one_apply]
    rcases eq_or_ne i j with rfl | hij
    · simp
    · simp [hij, hij.symm]
  have indep : ∀ {f : Fin N → X → ℂ}, OrthonormalOrbitals f → LinearIndependent ℂ f := by
    intro f h
    refine Fintype.linearIndependent_iff.mpr fun c hc i => ?_
    have hv : c ᵥ* Matrix.of f = 0 := by
      funext y
      have hy := congrFun hc y
      simpa [Matrix.vecMul, dotProduct] using hy
    have h0 : c ᵥ* (1 : Matrix (Fin N) (Fin N) ℂ) = 0 := by
      rw [← gram h, ← Matrix.vecMul_vecMul, hv, Matrix.zero_vecMul]
    rw [Matrix.vecMul_one] at h0
    exact congrFun h0 i
  constructor
  · rintro ⟨c, hc, h⟩
    refine (slater_proportional_iff (indep ha) (indep hb)).mp ⟨c, ?_, h⟩
    rintro rfl
    simp at hc
  · intro h
    obtain ⟨U, hU, hdet⟩ := exists_mixing h
    refine ⟨U.det, ?_, hdet⟩
    -- the mixing matrix between orthonormal families is unitary
    have hB : Matrix.of b = U * Matrix.of a := by
      ext i y
      rw [Matrix.mul_apply]
      exact hU i y
    have hUU := gram hb
    rw [hB, Matrix.conjTranspose_mul, Matrix.mul_assoc, ← Matrix.mul_assoc (Matrix.of a),
      gram ha, Matrix.one_mul] at hUU
    have hd := congrArg Matrix.det hUU
    rw [Matrix.det_mul, Matrix.det_conjTranspose, Matrix.det_one] at hd
    have hn := congrArg norm hd
    rw [norm_mul, norm_star, norm_one] at hn
    nlinarith [norm_nonneg U.det]
```

## Dependent orbitals can lose the space

Take two points and two electrons. Let the first family consist of two copies of the constant orbital 1.

```lean
/-- Two copies of the constant orbital on two points. -/
def flatPair : Fin 2 → Fin 2 → ℂ := fun _ _ => 1
```

Let the second consist of two copies of the orbital that is 1 on the first point and 0 on the second.

```lean
/-- Two copies of the orbital localised on the first of two points. -/
def localPair : Fin 2 → Fin 2 → ℂ := fun _ y => if y = 0 then 1 else 0
```

Both determinants have equal rows and vanish identically, so they agree with factor 1. Neither represents a physical state: two electrons cannot occupy the same spin orbital. The spans differ, because the constant orbital is nonzero at the second point, where every combination of the localised ones is zero.

```lean
/-- Without linear independence the determinants can agree although the spans differ. -/
theorem independence_needed :
    (∀ x, slater flatPair x = slater localPair x) ∧
      Submodule.span ℂ (Set.range flatPair) ≠ Submodule.span ℂ (Set.range localPair) := by
  constructor
  · intro x
    simp only [slater, orbitalMatrix, Matrix.det_fin_two, Matrix.of_apply, flatPair, localPair]
    ring
  · intro h
    have hm : flatPair 0 ∈ Submodule.span ℂ (Set.range localPair) := by
      rw [← h]
      exact Submodule.subset_span ⟨0, rfl⟩
    rw [Submodule.mem_span_range_iff_exists_fun] at hm
    obtain ⟨c, hc⟩ := hm
    have h1 := congrFun hc 1
    simp [flatPair, localPair] at h1

end

end OccupiedSpace
```

```lean
#print axioms OccupiedSpace.slater_proportional_iff
-- 'OccupiedSpace.slater_proportional_iff' depends on axioms: [propext, Classical.choice, Quot.sound]
#print axioms OccupiedSpace.slater_phase_iff
-- 'OccupiedSpace.slater_phase_iff' depends on axioms: [propext, Classical.choice, Quot.sound]
#print axioms OccupiedSpace.independence_needed
-- 'OccupiedSpace.independence_needed' depends on axioms: [propext, Classical.choice, Quot.sound]
```
